import Mathlib

/-!
# Charge and fluoride balance in dilute hydrofluoric acid with bifluoride

A solution of pure hydrofluoric acid in water contains HF, H⁺, F⁻ and bifluoride, HF₂⁻. It is taken to be at equilibrium and ideal (activities equal concentrations), with no other solutes and with hydroxide left out of the charge balance. All concentrations are divided by 1 mol/L, so every symbol is a pure number.

The concentrations are x = [HF], hh = [H⁺], ff = [F⁻] and bb = [HF₂⁻]. Ct is the total fluoride concentration, with each bifluoride ion counted twice. The equilibrium constants are a = [H⁺][F⁻]/[HF] for the dissociation of HF and k = [HF₂⁻]/([HF][F⁻]) for the formation of bifluoride.
-/

open Real

namespace ChargeAndFluorideBalanceInDilute

/-- If the hydrogen-ion concentration is √(a·x·(1 + k·x)), then the fluoride and bifluoride concentrations given by the two equilibrium constants add up to it. This is the charge balance without hydroxide. -/
theorem charge_balance_of_hydrogen_ion_formula (x k a hh ff bb : ℝ) (hx : 0 < x) (hk : 0 < k) (ha : 0 < a)
    (ehh : hh = √(a * x * (1 + k * x))) (eff : ff = a * x / hh) (ebb : bb = k * x * ff) :
    ff + bb = hh := by
  subst ebb eff ehh
  grind

/-- With the hydrogen-ion concentration √(a·x·(1 + k·x)) and the total fluoride x + hh·(1 + 2·k·x)/(1 + k·x), the concentrations of HF, fluoride and twice the bifluoride add up to that total. -/
theorem fluoride_balance_of_total_fluoride_formula (x k a hh Ct ff bb : ℝ) (hx : 0 < x) (hk : 0 < k) (ha : 0 < a)
    (ehh : hh = √(a * x * (1 + k * x))) (eCt : Ct = x + hh * (1 + 2 * k * x) / (1 + k * x))
    (eff : ff = a * x / hh) (ebb : bb = k * x * ff) :
    x + ff + 2 * bb = Ct := by
  subst ebb eff eCt ehh
  grind

end ChargeAndFluorideBalanceInDilute
